import Mathlib

/-!
# Threshold nitrogen pressure for the nitridation of TaSi₂: temperature dependence and thermometer offset

Consider the reaction TaSi₂ + ½ N₂ → TaN + 2 Si, with nitrogen an ideal gas, the solids pure phases of unit activity, and no other nitrides forming. The standard reaction enthalpy ΔH and entropy ΔS, per mole of Ta, are taken as constant, so ΔG(T) = ΔH − TΔS. The threshold pressure p*, above which TaN grows, then satisfies ln(p*/p₀) = 2ΔG(T)/(RT), where p₀ is the standard pressure. A measured threshold thus yields ΔG = ½RT ln(p*/p₀).

In the theorems, h is ΔH, e is ΔS, r is the gas constant R, tt is the absolute temperature T, t0 is the reference (annealing) temperature T₀, and d is the amount δT by which the sample is hotter than the thermometer reads.
-/

open Real

namespace ThresholdNitrogenPressureForTheNitridation

/-- For positive T, T₀, ΔH, ΔS and R, the expression 2(ΔH − TΔS)/(RT) for ln(p*/p₀) equals a + b(T₀/T − 1), with intercept a = 2(ΔH − T₀ΔS)/(RT₀) and slope b = 2ΔH/(RT₀). -/
theorem log_threshold_pressure_linear_in_inverse_temperature (tt t0 h e r : ℝ) (htt : 0 < tt) (ht0 : 0 < t0) (hh : 0 < h) (he : 0 < e) (hr : 0 < r) :
    2 * (h - tt * e) / (r * tt) = 2 * (h - t0 * e) / (r * t0) + 2 * h / (r * t0) * (t0 / tt - 1) := by
  field_simp
  ring

/-- For positive T₀, δT, ΔH, ΔS and R, take the expression for ln(p*/p₀) at the true temperature T₀ + δT and convert it to a free energy with the factor ½RT₀, using the temperature as read. The result minus the true value ΔH − T₀ΔS equals −ΔH·δT/(T₀ + δT). -/
theorem free_energy_error_from_thermometer_offset (t0 h e r d : ℝ) (ht0 : 0 < t0) (hh : 0 < h) (he : 0 < e) (hr : 0 < r) (hd : 0 < d) :
    r * t0 / 2 * (2 * (h - (t0 + d) * e) / (r * (t0 + d))) - (h - t0 * e) = (-h) * d / (t0 + d) := by
  field_simp
  ring

end ThresholdNitrogenPressureForTheNitridation
